import Mathlib

/-!
# Setup and Hold Margins with Clock Skew

Two edge-triggered flip-flops share a clock of period P, with combinational logic between them. Clock edge n reaches the launch flip-flop at time n·P + aL and the capture flip-flop at n·P + aC, so the skew is aC − aL. The value launched by edge n is to be stored by edge n + 1.

After its clock edge, the launch output changes after a delay between qn and qx. The logic adds a delay between dn and dx. The capture input must be steady from the setup time ys before the local clock edge until the hold time yh after it; this is the sampling window. All delays and offsets are independent of P.

The setup margin is the time from the latest data change to the opening of the window. The hold margin is the time from the closing of the window to the earliest change caused by the next launch.
-/

open Real

namespace SetupAndHoldMarginsWithClock

/-- The time from the latest change caused by launch edge n to the earliest change caused by launch edge n + 1 equals the period minus the spreads of the flip-flop delay and the logic delay. -/
theorem steady_interval_eq_period_sub_delay_spreads (P aL qn qx dn dx n : ℝ) (hn : 0 < n) :
    (n + 1) * P + aL + qn + dn - (n * P + aL + qx + dx) = P - (qx - qn) - (dx - dn) := by
  ring

/-- The setup margin at capture edge n + 1 equals the period plus the skew, minus the largest flip-flop delay, the largest logic delay and the setup time. -/
theorem setup_margin_eq_period_add_skew_sub_delays (P aL aC qx dx ys n : ℝ) (hn : 0 < n) :
    (n + 1) * P + aC - ys - (n * P + aL + qx + dx) = P + (aC - aL) - qx - dx - ys := by
  ring

/-- The derivative of the hold margin at capture edge n + 1 with respect to the clock period is zero. -/
theorem deriv_hold_margin_wrt_period_eq_zero (P aL aC qn dn yh n : ℝ) (hn : 0 < n) :
    deriv (fun P ↦ (n + 1) * P + aL + qn + dn - ((n + 1) * P + aC + yh)) P = 0 := by
  have hder : HasDerivAt (fun P ↦ (n + 1) * P + aL + qn + dn - ((n + 1) * P + aC + yh)) _ P :=
    (((((hasDerivAt_id' _).const_mul (n + 1)).add_const aL).add_const qn).add_const dn).fun_sub ((((hasDerivAt_id' _).const_mul (n + 1)).add_const aC).add_const yh)
  rw [hder.deriv]
  ring

/-- The setup and hold margins add up to the period minus the sum of the two delay spreads, the setup time and the hold time. The skew cancels from this sum. -/
theorem setup_margin_add_hold_margin_eq (P aL aC qn qx dn dx ys yh : ℝ) :
    P + (aC - aL) - qx - dx - ys + (qn + dn - yh - (aC - aL)) = P - (qx - qn + (dx - dn) + ys + yh) := by
  ring

end SetupAndHoldMarginsWithClock
